import Mathlib

/-!
# Box-size dependence of the self-diffusion coefficient in a periodic fluid

A tracer diffuses in a periodic cubic box of side Ls. The fluid obeys linearised fluctuating hydrodynamics with zero total momentum, shear viscosity etas and thermal energy Es = k_BT. The tracer, held fixed in velocity correlations, moves with independent white noise plus the fluid velocity averaged over an isotropic weight of root-mean-square radius Rs, vanishing beyond a radius below Ls/2.

Its diffusion coefficient D_PBC contains Es/(6π·etas) times the average of the periodic Green function over the separation s of two points drawn independently from the weight. That function includes the term 2πs²/(3Ls³), and ⟨s²⟩ = 2Rs². The resulting form, taken as given here, is D_PBC(Ls) = Ds − As/Ls + Bs/Ls³. Here Ds is the infinite-fluid diffusion coefficient, −As/Ls is the leading finite-box term, and +Bs/Ls³ is the tracer-size term; As and Bs are independent of Ls.
-/

open Real

namespace BoxSizeDependenceOfTheSelf

/-- The prefactor Es/(6π·etas) times the term 2π⟨s²⟩/(3Ls³), with ⟨s²⟩ = 2Rs², equals the tracer-size term 2·Es·Rs²/(9·etas·Ls³). -/
theorem tracer_size_term_from_mean_square_separation (Ls Es Rs etas : ℝ) (hLs : 0 < Ls) (hEs : 0 < Es) (hRs : 0 < Rs) (hetas : 0 < etas) :
    Es / (6 * π * etas) * 2 * π * (2 * Rs ^ 2) / (3 * Ls ^ 3) = 2 * Es * Rs ^ 2 / (9 * etas * Ls ^ 3) := by
  field_simp
  ring

/-- For D_PBC(L) = Ds − As/L + Bs/L³, the combination 2·D_PBC(2Ls) − D_PBC(Ls) from boxes of sides Ls and 2Ls equals Ds − 3Bs/(4Ls³). The term in 1/Ls cancels. -/
theorem two_box_estimate_cancels_leading_correction (Ls Ds As Bs : ℝ) (hLs : 0 < Ls) (hDs : 0 < Ds) (hAs : 0 < As) (hBs : 0 < Bs) :
    2 * (Ds - As / (2 * Ls) + Bs / (2 * Ls) ^ 3) - (Ds - As / Ls + Bs / Ls ^ 3) = Ds - 3 * Bs / (4 * Ls ^ 3) := by
  ring

end BoxSizeDependenceOfTheSelf
